import Mathlib

/-!
# Sidewall taper of a cryogenically etched silicon ridge near the passivation threshold

A silicon ridge is plasma-etched under a non-eroding mask. Vertical ions lower the floor at constant speed Vs. A protective film grows on the walls at the constant supply speed Ds minus the zero-order desorption speed p = Rs·exp(−ek/T). Here T is the absolute temperature, Rs > Ds is a constant prefactor, and ek = E/k is the desorption energy over Boltzmann's constant. Supply and desorption balance at the threshold temperature Tk = ek/ln(Rs/Ds).

For T ≤ Tk, the wall's taper angle α (radians from the wafer normal) is taken to obey tan α = (Ds − p)/Vs = aa·(1 − u), with aa = Ds/Vs and desorbing fraction u = exp(ek·(1/Tk − 1/T)).

The variable x is the temperature T, except in the theorem containing b = ek/Tk, where it is the scaled undercooling b·(Tk − T)/Tk.
-/

open Real

namespace SidewallTaperOfACryogenicallyEtched

/-- At temperature x, the taper angle α = arctan(aa·(1 − u)) has the temperature derivative −(ek/x²)·aa·u/(1 + aa²·(1 − u)²), where u is the desorbing fraction at x. -/
theorem taper_angle_temperature_derivative (x aa ek Tk : ℝ) (hx : 0 < x) (haa : 0 < aa) (hek : 0 < ek) (hTk : 0 < Tk)
    (hne : 1 + aa ^ 2 * (1 - exp (ek * (1 / Tk - 1 / x))) ^ 2 ≠ 0) :
    deriv (fun x ↦ arctan (aa * (1 - exp (ek * (1 / Tk - 1 / x))))) x = (-ek) / x ^ 2 * aa * exp (ek * (1 / Tk - 1 / x)) / (1 + aa ^ 2 * (1 - exp (ek * (1 / Tk - 1 / x))) ^ 2) := by
  have hder : HasDerivAt (fun x ↦ arctan (aa * (1 - exp (ek * (1 / Tk - 1 / x))))) _ x :=
    ((((((hasDerivAt_const _ 1).fun_div (hasDerivAt_id' _) (by positivity)).const_sub (1 / Tk)).const_mul ek).exp.const_sub 1).const_mul aa).arctan
  rw [hder.deriv]
  ring

/-- At the threshold temperature Tk, the formula for the taper angle has the temperature derivative −Ds·ek/(Vs·Tk²). -/
theorem taper_angle_slope_at_threshold (ek Tk Ds Vs : ℝ) (hek : 0 < ek) (hTk : 0 < Tk) (hDs : 0 < Ds) (hVs : 0 < Vs) :
    deriv (fun x ↦ arctan (Ds / Vs * (1 - exp (ek * (1 / Tk - 1 / x))))) Tk = (-Ds) * ek / (Vs * Tk ^ 2) := by
  have hder : HasDerivAt (fun x ↦ arctan (Ds / Vs * (1 - exp (ek * (1 / Tk - 1 / x))))) _ Tk :=
    ((((((hasDerivAt_const _ 1).fun_div (hasDerivAt_id' _) (by positivity)).const_sub (1 / Tk)).const_mul ek).exp.const_sub 1).const_mul (Ds / Vs)).arctan
  rw [hder.deriv]
  simp
  ring

/-- The Boltzmann factor divided by the squared temperature, exp(−ek/x)/x², has the derivative exp(−ek/x)·(ek − 2x)/x⁴ with respect to the temperature x. -/
theorem boltzmann_factor_over_temperature_squared_derivative (x ek : ℝ) (hx : 0 < x) (hek : 0 < ek) :
    deriv (fun x ↦ exp ((-ek) / x) / x ^ 2) x = exp ((-ek) / x) * (ek - 2 * x) / x ^ 4 := by
  have hder : HasDerivAt (fun x ↦ exp ((-ek) / x) / x ^ 2) _ x :=
    ((hasDerivAt_const _ (-ek)).fun_div (hasDerivAt_id' _) (by positivity)).exp.fun_div ((hasDerivAt_id' _).fun_pow 2) (by positivity)
  rw [hder.deriv]
  field_simp
  ring

/-- With the temperature written as T = Tk·(1 − x/b), where x is the scaled undercooling, the exponent b·(1 − Tk/T) of the desorbing fraction equals −x/(1 − x/b). -/
theorem desorbing_fraction_exponent_in_scaled_undercooling (x b : ℝ) (hx : 0 < x) (hb : 0 < b) (hne : 1 - x / b ≠ 0) :
    b * (1 - 1 / (1 - x / b)) = (-x) / (1 - x / b) := by
  grind

/-- At fixed desorption speed p and etch speed Vs, the taper angle responds to the supply speed as Ds·∂α/∂Ds = (Ds/Vs)/(1 + tan²α), where tan α = (Ds − p)/Vs. -/
theorem taper_angle_derivative_in_log_supply (p Ds Vs : ℝ) (hp : 0 < p) (hDs : 0 < Ds) (hVs : 0 < Vs)
    (hne : 1 + ((Ds - p) / Vs) ^ 2 ≠ 0) :
    Ds * deriv (fun Ds ↦ arctan ((Ds - p) / Vs)) Ds = Ds / Vs / (1 + ((Ds - p) / Vs) ^ 2) := by
  have hder : HasDerivAt (fun Ds ↦ arctan ((Ds - p) / Vs)) _ Ds :=
    (((hasDerivAt_id' _).sub_const p).div_const Vs).arctan
  rw [hder.deriv]
  ring

/-- At fixed supply speed Ds and desorption speed p, the taper angle responds to the etch speed as Vs·∂α/∂Vs = −tan α/(1 + tan²α), where tan α = (Ds − p)/Vs. -/
theorem taper_angle_derivative_in_log_etch_speed (p Ds Vs : ℝ) (hp : 0 < p) (hDs : 0 < Ds) (hVs : 0 < Vs)
    (hne : 1 + ((Ds - p) / Vs) ^ 2 ≠ 0) :
    Vs * deriv (fun Vs ↦ arctan ((Ds - p) / Vs)) Vs = (-((Ds - p) / Vs)) / (1 + ((Ds - p) / Vs) ^ 2) := by
  have hder : HasDerivAt (fun Vs ↦ arctan ((Ds - p) / Vs)) _ Vs :=
    ((hasDerivAt_const _ (Ds - p)).fun_div (hasDerivAt_id' _) (by positivity)).arctan
  rw [hder.deriv]
  field_simp
  ring

/-- At fixed ek and Rs, the threshold temperature Tk = ek/ln(Rs/Ds) shifts with the supply speed as Ds·dTk/dDs = Tk²/ek. -/
theorem threshold_temperature_derivative_in_log_supply (ek Ds Rs : ℝ) (hek : 0 < ek) (hDs : 0 < Ds) (hRs : 0 < Rs) (hne : log (Rs / Ds) ≠ 0) :
    Ds * deriv (fun Ds ↦ ek / log (Rs / Ds)) Ds = (ek / log (Rs / Ds)) ^ 2 / ek := by
  have hder : HasDerivAt (fun Ds ↦ ek / log (Rs / Ds)) _ Ds :=
    (hasDerivAt_const _ ek).fun_div (((hasDerivAt_const _ Rs).fun_div (hasDerivAt_id' _) (by positivity)).log (by positivity)) hne
  rw [hder.deriv]
  field_simp
  ring

end SidewallTaperOfACryogenicallyEtched
